import Mathlib

/-!
# Space charge of an ion beam in a retarding gap

Positive ions of a single energy enter a gap between two plane, parallel grids and are slowed until they just come to rest at the second, the retarding grid, through which they all leave. The flow is steady and one-dimensional, without collisions or other charges.

w is the remaining fraction of the kinetic energy, and s = x/d is the distance x from the entrance grid divided by the gap d. Poisson's equation reads d²w/ds² = k/√w, with k = Jd²/(ε₀V₀v₀), where J is the incident current density, V₀ the retarding potential and v₀ the entrance speed. p and u are the magnitudes of dw/ds at the entrance grid and at the retarding grid. The first integral is (dw/ds)² = 4k√w + u², and the fall of w from 1 to 0 across the whole gap requires p³ − 3u²p + 2u³ = 12k².
-/

open Real

namespace SpaceChargeOfAnIonBeam

/-- Half the derivative of the first-integral term 4k√w with respect to w is k/√w, the right-hand side of Poisson's equation. -/
theorem half_deriv_first_integral_term_eq_poisson_rhs (w k : ℝ) (hw : 0 < w) (hk : 0 < k) :
    deriv (fun w ↦ 4 * k * √w) w / 2 = k / √w := by
  have hder : HasDerivAt (fun w ↦ 4 * k * √w) _ w :=
    ((hasDerivAt_id' _).sqrt (by positivity)).const_mul (4 * k)
  rw [hder.deriv]
  ring

/-- The polynomial p³ − 3u²p + 2u³ of the gap-length condition factors into (p − u)²(p + 2u). -/
theorem gap_length_polynomial_factorization (p u : ℝ) (hp : 0 < p) (hu : 0 < u) :
    p ^ 3 - 3 * u ^ 2 * p + 2 * u ^ 3 = (p - u) ^ 2 * (p + 2 * u) := by
  ring

end SpaceChargeOfAnIonBeam
